import Mathlib

/-!
# Algebra of the three-level sum-rule model for the static second hyperpolarisability

N nonrelativistic electrons (mass m, charge −e) in a static field F have the ground-state dipole μ = μ₀ + αF + βF² + γF³ + … along an axis with summed coordinate x. The three-level ansatz keeps only states 0, 1, 2, with excitation energies E₁₀ and E₂₀. It imposes the truncated Thomas–Reiche–Kuhn rules (0,0), (1,1), (0,1), (0,2), where rule (j,k) is the j,k matrix element of [x,[H₀,x]] = ħ²N/m and H₀ is the field-free Hamiltonian.

Here ep = E₁₀/E₂₀, and y = |x₀₁|²/ℓ², with x₀₁ = ⟨0|x|1⟩ and ℓ² = ħ²N/(2mE₁₀). Gam is γ/g, with g = (eħ/√m)⁴N²/E₁₀⁵.

Two consequences are taken as given. The ansatz yields
Gam = 4 − 3ep² − ep³ − ep⁵ + 2ep³(1−ep²)y − 5(1−ep²)(1−ep³)y².
Additionally imposing rule (1,2) yields the condition
(1+y)[(1−2ep)y + (2−ep)(1−y)] = (1+ep)y(1−y).
-/

open Real

namespace AlgebraOfTheThreeLevelSum

/-- For positive ep and y, with the scaled second hyperpolarisability Gam given by the three-level expression, 4 − Gam is the sum of the three terms ep²(3 + ep − 2ep·y), ep⁵(1 + 2y) and 5(1 − ep²)(1 − ep³)y². -/
theorem four_minus_scaled_hyperpolarisability_regrouped (ep y Gam : ℝ) (hep : 0 < ep) (hy : 0 < y)
    (eGam : Gam = 4 - 3 * ep ^ 2 - ep ^ 3 - ep ^ 5 + 2 * ep ^ 3 * (1 - ep ^ 2) * y - 5 * (1 - ep ^ 2) * (1 - ep ^ 3) * y ^ 2) :
    4 - Gam = ep ^ 2 * (3 + ep - 2 * ep * y) + ep ^ 5 * (1 + 2 * y) + 5 * (1 - ep ^ 2) * (1 - ep ^ 3) * y ^ 2 := by
  subst eGam
  ring

/-- For positive y, the three-level expression for γ/g, evaluated at energy ratio ep = 0, equals 4 − 5y². -/
theorem scaled_hyperpolarisability_at_zero_energy_ratio (y : ℝ) (hy : 0 < y) :
    4 - 3 * 0 ^ 2 - 0 ^ 3 - 0 ^ 5 + 2 * 0 ^ 3 * (1 - 0 ^ 2) * y - 5 * (1 - 0 ^ 2) * (1 - 0 ^ 3) * y ^ 2 = 4 - 5 * y ^ 2 := by
  ring

/-- For positive ep and y, the left side minus the right side of the condition obtained from sum rule (1,2) equals 2 − ep − 3ep·y. -/
theorem sum_rule_one_two_condition_difference_of_sides (ep y : ℝ) (hep : 0 < ep) (hy : 0 < y) :
    (1 + y) * ((1 - 2 * ep) * y + (2 - ep) * (1 - y)) - (1 + ep) * y * (1 - y) = 2 - ep - 3 * ep * y := by
  ring

end AlgebraOfTheThreeLevelSum
